# A bound on L3–L2 edge mixing for couplings below half the spin-orbit splitting

## Sorting final states into two edges

An L-edge multiplet calculation often ends by cutting the spectrum between the L3 and L2 groups and summing the intensity on each side. How far can that division differ from the one given by core spin-orbit coupling alone?

Let H be the core spin-orbit operator, with L3 at energy 0 and L2 at D; for a 2p hole, D is 3/2 times the spin-orbit constant. The Hermitian operator V holds the remaining interactions, such as core-valence multiplet coupling, and v is its operator norm. Let P project onto the kernel K of H, and P' onto the span L of the eigenvectors of T = H + V with eigenvalue below D/2. (L is a subspace here, not an edge label.) If v < D/2, every unit state f satisfies

|⟨f,P'f⟩ − ⟨f,Pf⟩| ≤ v/(D−v).

The condition is sufficient to keep a gap open between the edges. Let f be the normalised dipole-excited state, held fixed while V is switched on. The bound then limits the drift of the calculated branching ratio, the L3 share of the total intensity, within a finite configuration space.

## Where the perturbed levels lie

An eigenbasis of H contains only the levels 0 and D, so Hh = Dh for every h orthogonal to K. Let Tx = μx with x ≠ 0, and split x = p + q with p = Px. Then

Vx = μp + (μ−D)q,

μ²‖p‖² + (μ−D)²‖q‖² = ‖Vx‖² ≤ v²(‖p‖² + ‖q‖²).

This fails if both |μ| and |μ−D| exceed v. Eigenvalues below D/2 are therefore at most v, and the others are at least D−v. Expansion in eigenvectors of T gives

⟨x,Tx⟩ ≤ v‖x‖² for x in L,

⟨y,Ty⟩ ≥ (D−v)‖y‖² for y orthogonal to L.

## From energies to weights

Split f = g + h with g = Pf, and set x = P'h and y = g − P'g. Then P'f − Pf = x − y.

Since Tg = Vg and T preserves L, the inner product with y gives

(D−v)‖y‖² ≤ ⟨y,Ty⟩ = ⟨y,Vg⟩ ≤ v‖y‖‖g‖.

Since Th = Dh + Vh, the inner product with x gives ⟨x,Tx⟩ = D‖x‖² + ⟨x,Vh⟩, hence

(D−v)‖x‖² ≤ −⟨x,Vh⟩ ≤ v‖x‖‖h‖.

With r = v/(D−v), these read ‖y‖ ≤ r‖g‖ and ‖x‖ ≤ r‖h‖. Both x, y and g, h are orthogonal pairs, so

‖P'f − Pf‖² = ‖x‖² + ‖y‖² ≤ r²(‖g‖² + ‖h‖²) = r²‖f‖².

Cauchy–Schwarz gives the bound on the weights.

Because r < 1, a state u in K with P'u = 0 satisfies ‖u‖ ≤ r‖u‖ and vanishes. So dim K ≤ dim L; exchanging the projectors gives equality.

## Two states, and the limits of v

Take D = 4, and let V couple one L3 state to one L2 state with matrix element 1.5. The eigenvalues of T are −0.5 and 4.5, and the lower eigenvector is (3,−1)/√10. The L3 state's lower-edge weight falls from 1 to 0.9, a change of 0.1 against a bound of 1.5/2.5 = 0.6.

At v = 0 the bound is zero. As v approaches D/2 it tends to 1, which restricts nothing.

## The operators in Lean

`E` is a complex inner product space, finite-dimensional from `energy_ge` onwards. `IsTwoLevel H D` says that H is Hermitian with no eigenvalues besides 0 and D; either level may be absent. `zeroLevel H` is K, `lowSpace (H + V) (D / 2)` is L, and `starProjection` gives the orthogonal projector. `‖V‖` is v, and the outer bars in `edge_mixing_bound` are a complex modulus. Identifying the weight below D/2 with a measured edge area, which has broadening and background, is a separate physical step.

```lean
import Mathlib

namespace CoreEdgeMixing

variable {E : Type*} [NormedAddCommGroup E] [InnerProductSpace ℂ E]

/-- An operator is Hermitian if it can be moved across the inner product. -/
def IsHermitianOp (A : E →L[ℂ] E) : Prop :=
  ∀ x y, inner ℂ (A x) y = inner ℂ x (A y)

/-- A two-level Hamiltonian: Hermitian, with no real eigenvalues other than `0` and `D`, either of
which may be absent. -/
structure IsTwoLevel (H : E →L[ℂ] E) (D : ℝ) : Prop where
  herm : IsHermitianOp H
  levels : ∀ (μ : ℝ) (x : E), x ≠ 0 → H x = (μ : ℂ) • x → μ = 0 ∨ μ = D

/-- The zero eigenspace of `H`. -/
def zeroLevel (H : E →L[ℂ] E) : Submodule ℂ E := LinearMap.ker (H : E →ₗ[ℂ] E)

/-- The space spanned by the eigenvectors of `T` with real eigenvalue below `c`. -/
def lowSpace (T : E →L[ℂ] E) (c : ℝ) : Submodule ℂ E :=
  Submodule.span ℂ {x | ∃ μ : ℝ, μ < c ∧ T x = (μ : ℂ) • x}

/-- Pythagoras for a real combination of two orthogonal states. -/
theorem norm_sq_combination {p q : E} (h : inner ℂ p q = 0) (a b : ℝ) :
    ‖(a : ℂ) • p + (b : ℂ) • q‖ ^ 2 = a ^ 2 * ‖p‖ ^ 2 + b ^ 2 * ‖q‖ ^ 2 := by
  rw [norm_add_sq (𝕜 := ℂ), inner_smul_left, inner_smul_right, h, norm_smul, norm_smul]
  simp [mul_pow]

/-- For Hermitian `T`, the space below `c` is invariant under `T` and orthogonal to every
eigenvector with eigenvalue at least `c`. -/
theorem lowSpace_invariant_orthogonal {T : E →L[ℂ] E} (hT : IsHermitianOp T) (c : ℝ)
    {x : E} (hx : x ∈ lowSpace T c) :
    T x ∈ lowSpace T c ∧
      ∀ (μ : ℝ) (e : E), c ≤ μ → T e = (μ : ℂ) • e → inner ℂ e x = 0 := by
  unfold lowSpace at hx ⊢
  induction hx using Submodule.span_induction with
  | mem x hx =>
    obtain ⟨ν, hν, h⟩ := hx
    refine ⟨?_, fun μ e hμ he => ?_⟩
    · rw [h]
      exact Submodule.smul_mem _ _ (Submodule.subset_span ⟨ν, hν, h⟩)
    · -- eigenvectors with different eigenvalues are orthogonal
      have h1 := hT e x
      rw [he, h, inner_smul_left, inner_smul_right, Complex.conj_ofReal] at h1
      have h2 : ((μ : ℂ) - ν) * inner ℂ e x = 0 := by linear_combination h1
      rcases mul_eq_zero.1 h2 with h3 | h3
      · have h4 : μ = ν := by exact_mod_cast sub_eq_zero.1 h3
        linarith
      · exact h3
  | zero =>
    refine ⟨?_, fun μ e _ _ => inner_zero_right e⟩
    rw [map_zero]
    exact Submodule.zero_mem _
  | add x y _ _ hx hy =>
    refine ⟨?_, fun μ e hμ he => ?_⟩
    · rw [map_add]
      exact Submodule.add_mem _ hx.1 hy.1
    · rw [inner_add_right, hx.2 μ e hμ he, hy.2 μ e hμ he, add_zero]
  | smul a x _ hx =>
    refine ⟨?_, fun μ e hμ he => ?_⟩
    · rw [map_smul]
      exact Submodule.smul_mem _ a hx.1
    · rw [inner_smul_right, hx.2 μ e hμ he, mul_zero]

variable [FiniteDimensional ℂ E]

/-- If every eigenvector of a Hermitian `T` that overlaps with `x` has eigenvalue at least `m`,
then the energy form of `T` at `x` is at least `m` times the squared norm of `x`. -/
theorem energy_ge {T : E →L[ℂ] E} (hT : IsHermitianOp T) (m : ℝ) (x : E)
    (h : ∀ (μ : ℝ) (e : E), T e = (μ : ℂ) • e → inner ℂ e x ≠ 0 → m ≤ μ) :
    m * ‖x‖ ^ 2 ≤ (inner ℂ x (T x)).re := by
  have hs : (T : E →ₗ[ℂ] E).IsSymmetric := fun x y => hT x y
  let b := hs.eigenvectorBasis rfl
  let l := hs.eigenvalues rfl
  have hb : ∀ i, T (b i) = (l i : ℂ) • b i := fun i => hs.apply_eigenvectorBasis rfl i
  -- expand in the eigenbasis
  have h1 : inner ℂ x (T x - (m : ℂ) • x) =
      ∑ i, (((l i - m) * Complex.normSq (inner ℂ (b i) x) : ℝ) : ℂ) := by
    rw [← b.sum_inner_mul_inner]
    refine Finset.sum_congr rfl fun i _ => ?_
    rw [inner_sub_right, ← hT (b i) x, hb, inner_smul_left, inner_smul_right,
      Complex.conj_ofReal, ← inner_conj_symm x (b i)]
    push_cast
    rw [Complex.normSq_eq_conj_mul_self]
    ring
  have hx : (inner ℂ x x).re = ‖x‖ ^ 2 := inner_self_eq_norm_sq (𝕜 := ℂ) x
  have h2 := congrArg Complex.re h1
  rw [inner_sub_right, inner_smul_right, ← Complex.ofReal_sum, Complex.sub_re,
    Complex.re_ofReal_mul, hx, Complex.ofReal_re] at h2
  have h4 : 0 ≤ ∑ i, (l i - m) * Complex.normSq (inner ℂ (b i) x) :=
    Finset.sum_nonneg fun i _ => by
      by_cases h0 : inner ℂ (b i) x = 0
      · simp [h0]
      · exact mul_nonneg (sub_nonneg.2 (h _ _ (hb i) h0)) (Complex.normSq_nonneg _)
  linarith

/-- A two-level Hamiltonian multiplies every state orthogonal to its zero level by `D`. -/
theorem upper_level_apply {H : E →L[ℂ] E} {D : ℝ} (hH : IsTwoLevel H D) {h : E}
    (hh : h ∈ (zeroLevel H)ᗮ) : H h = (D : ℂ) • h := by
  have hs : (H : E →ₗ[ℂ] E).IsSymmetric := fun x y => hH.herm x y
  let b := hs.eigenvectorBasis rfl
  let l := hs.eigenvalues rfl
  have hb : ∀ i, H (b i) = (l i : ℂ) • b i := fun i => hs.apply_eigenvectorBasis rfl i
  rw [← sub_eq_zero, ← inner_self_eq_zero (𝕜 := ℂ), ← b.sum_inner_mul_inner]
  refine Finset.sum_eq_zero fun i _ => ?_
  have h1 : inner ℂ (b i) (H h - (D : ℂ) • h) = ((l i : ℂ) - D) * inner ℂ (b i) h := by
    rw [inner_sub_right, ← hH.herm (b i) h, hb, inner_smul_left, inner_smul_right,
      Complex.conj_ofReal]
    ring
  rw [h1]
  rcases hH.levels (l i) (b i) (b.orthonormal.ne_zero i) (hb i) with h0 | h0
  · have hk : H (b i) = 0 := by rw [hb, h0]; simp
    have h2 : inner ℂ (b i) h = 0 :=
      (Submodule.mem_orthogonal _ _).1 hh _ (LinearMap.mem_ker.2 hk)
    rw [h2, mul_zero, mul_zero]
  · rw [h0, sub_self, zero_mul, mul_zero]

/-- For a two-level `H`, every real eigenvalue of `H + V` lies within `‖V‖` of `0` or of `D`. -/
theorem eigenvalue_near_edge {H V : E →L[ℂ] E} {D : ℝ} (hH : IsTwoLevel H D) {μ : ℝ} {x : E}
    (hx : x ≠ 0) (he : (H + V) x = (μ : ℂ) • x) : |μ| ≤ ‖V‖ ∨ |μ - D| ≤ ‖V‖ := by
  by_contra hcon
  obtain ⟨c1, c2⟩ := not_or.1 hcon
  have d1 : ‖V‖ ^ 2 < μ ^ 2 := by
    rw [← sq_abs μ]; nlinarith [norm_nonneg V, not_le.1 c1]
  have d2 : ‖V‖ ^ 2 < (μ - D) ^ 2 := by
    rw [← sq_abs (μ - D)]; nlinarith [norm_nonneg V, not_le.1 c2]
  -- split the eigenvector into its two unperturbed components
  obtain ⟨p, hp⟩ : ∃ p, p = (zeroLevel H).starProjection x := ⟨_, rfl⟩
  obtain ⟨q, hq⟩ : ∃ q, q = x - p := ⟨_, rfl⟩
  have hpm : p ∈ zeroLevel H := by rw [hp]; exact Submodule.starProjection_apply_mem _ x
  have hqm : q ∈ (zeroLevel H)ᗮ := by
    rw [hq, hp]; exact Submodule.sub_starProjection_mem_orthogonal x
  have hpq : inner ℂ p q = 0 := (Submodule.mem_orthogonal _ _).1 hqm p hpm
  have hxs : x = p + q := by rw [hq]; abel
  have hHp : H p = 0 := LinearMap.mem_ker.1 hpm
  have hVx : V x = (μ : ℂ) • p + ((μ - D : ℝ) : ℂ) • q := by
    have h1 : H x + V x = (μ : ℂ) • x := he
    have h2 : H x = (D : ℂ) • q := by
      rw [hxs, map_add, hHp, upper_level_apply hH hqm, zero_add]
    rw [eq_sub_of_add_eq' h1, h2, hxs]
    push_cast
    module
  have n1 : ‖V x‖ ^ 2 = μ ^ 2 * ‖p‖ ^ 2 + (μ - D) ^ 2 * ‖q‖ ^ 2 := by
    rw [hVx]; exact norm_sq_combination hpq _ _
  have n2 : ‖x‖ ^ 2 = ‖p‖ ^ 2 + ‖q‖ ^ 2 := by
    rw [hxs]; simpa using norm_sq_combination hpq 1 1
  have n3 : ‖V x‖ ^ 2 ≤ ‖V‖ ^ 2 * ‖x‖ ^ 2 := by
    rw [← mul_pow]; exact pow_le_pow_left₀ (norm_nonneg _) (V.le_opNorm x) 2
  have m1 := mul_nonneg (sub_pos.2 d1).le (sq_nonneg ‖p‖)
  have m2 := mul_nonneg (sub_pos.2 d2).le (sq_nonneg ‖q‖)
  rw [n1, n2] at n3
  have z1 : (μ ^ 2 - ‖V‖ ^ 2) * ‖p‖ ^ 2 = 0 := by linarith
  have z2 : ((μ - D) ^ 2 - ‖V‖ ^ 2) * ‖q‖ ^ 2 = 0 := by linarith
  have y1 := (mul_eq_zero.1 z1).resolve_left (sub_pos.2 d1).ne'
  have y2 := (mul_eq_zero.1 z2).resolve_left (sub_pos.2 d2).ne'
  rw [y1, y2, add_zero] at n2
  exact hx (norm_eq_zero.1 (pow_eq_zero_iff (two_ne_zero)|>.1 n2))

/-- For a two-level `H` with levels `0` and `D`, and Hermitian `V` with `‖V‖ < D / 2`, the
projectors onto the perturbed lower edge and onto the unperturbed zero level differ by at most
`‖V‖ / (D - ‖V‖)` on normalised states. -/
theorem projector_shift {H V : E →L[ℂ] E} {D : ℝ} (hH : IsTwoLevel H D)
    (hV : IsHermitianOp V) (hv : ‖V‖ < D / 2) (f : E) :
    ‖(lowSpace (H + V) (D / 2)).starProjection f - (zeroLevel H).starProjection f‖
      ≤ ‖V‖ / (D - ‖V‖) * ‖f‖ := by
  have hv0 := norm_nonneg V
  have hpos : 0 < D - ‖V‖ := by linarith
  have hT : IsHermitianOp (H + V) := fun x y => by
    rw [add_apply, add_apply, inner_add_left,
      inner_add_right, hH.herm x y, hV x y]
  have hN : IsHermitianOp (-(H + V)) := fun x y => by
    rw [neg_apply, neg_apply, inner_neg_left,
      inner_neg_right, hT x y]
  obtain ⟨L, hL⟩ : ∃ L, L = lowSpace (H + V) (D / 2) := ⟨_, rfl⟩
  have inv : ∀ x ∈ L, (H + V) x ∈ L := fun x hx => by
    rw [hL] at hx ⊢; exact (lowSpace_invariant_orthogonal hT _ hx).1
  -- energies on the lower edge are at most ‖V‖
  have low : ∀ x ∈ L, (inner ℂ x ((H + V) x)).re ≤ ‖V‖ * ‖x‖ ^ 2 := fun x hx => by
    have h := energy_ge hN (-‖V‖) x fun μ e he h0 => by
      have he' : (H + V) e = ((-μ : ℝ) : ℂ) • e := by
        rw [neg_apply] at he
        rw [← neg_neg ((H + V) e), he]; push_cast; module
      have hlt : -μ < D / 2 := by
        by_contra hc
        rw [hL] at hx
        exact h0 ((lowSpace_invariant_orthogonal hT _ hx).2 _ e (not_lt.1 hc) he')
      have hne : e ≠ 0 := fun h => h0 (by rw [h, inner_zero_left])
      rcases eigenvalue_near_edge hH hne he' with h | h
      · linarith [(abs_le.1 h).2]
      · linarith [(abs_le.1 h).1]
    rw [neg_apply, inner_neg_right, Complex.neg_re] at h
    linarith
  -- energies on its complement are at least D - ‖V‖
  have high : ∀ y ∈ Lᗮ, (D - ‖V‖) * ‖y‖ ^ 2 ≤ (inner ℂ y ((H + V) y)).re := fun y hy =>
    energy_ge hT _ y fun μ e he h0 => by
      have hge : D / 2 ≤ μ := by
        by_contra hc
        refine h0 ((Submodule.mem_orthogonal _ _).1 hy e ?_)
        rw [hL]
        exact Submodule.subset_span ⟨μ, not_le.1 hc, he⟩
      have hne : e ≠ 0 := fun h => h0 (by rw [h, inner_zero_left])
      rcases eigenvalue_near_edge hH hne he with h | h
      · linarith [(abs_le.1 h).2]
      · linarith [(abs_le.1 h).1]
  have hb : ∀ a b : E, |(inner ℂ a (V b)).re| ≤ ‖a‖ * (‖V‖ * ‖b‖) := fun a b =>
    (Complex.abs_re_le_norm _).trans ((norm_inner_le_norm _ _).trans
      (mul_le_mul_of_nonneg_left (V.le_opNorm b) (norm_nonneg a)))
  have hc : ∀ a b : E, (D - ‖V‖) * ‖a‖ ^ 2 ≤ ‖a‖ * (‖V‖ * ‖b‖) →
      ((D - ‖V‖) * ‖a‖) ^ 2 ≤ (‖V‖ * ‖b‖) ^ 2 := fun a b h => by
    refine pow_le_pow_left₀ (by positivity) ?_ 2
    rcases (norm_nonneg a).eq_or_lt with h0 | h0
    · rw [← h0, mul_zero]; positivity
    · exact le_of_mul_le_mul_left (by linarith) h0
  rw [← hL]
  -- f = g + h, then g = a + y and h = x + z along the perturbed edges
  obtain ⟨g, hg⟩ : ∃ g, g = (zeroLevel H).starProjection f := ⟨_, rfl⟩
  obtain ⟨h, hh⟩ : ∃ h, h = f - g := ⟨_, rfl⟩
  obtain ⟨a, ha⟩ : ∃ a, a = L.starProjection g := ⟨_, rfl⟩
  obtain ⟨y, hy⟩ : ∃ y, y = g - a := ⟨_, rfl⟩
  obtain ⟨x, hx⟩ : ∃ x, x = L.starProjection h := ⟨_, rfl⟩
  obtain ⟨z, hz⟩ : ∃ z, z = h - x := ⟨_, rfl⟩
  have gm : g ∈ zeroLevel H := by rw [hg]; exact Submodule.starProjection_apply_mem _ f
  have hm : h ∈ (zeroLevel H)ᗮ := by
    rw [hh, hg]; exact Submodule.sub_starProjection_mem_orthogonal f
  have am : a ∈ L := by rw [ha]; exact Submodule.starProjection_apply_mem _ g
  have xm : x ∈ L := by rw [hx]; exact Submodule.starProjection_apply_mem _ h
  have ym : y ∈ Lᗮ := by rw [hy, ha]; exact Submodule.sub_starProjection_mem_orthogonal g
  have zm : z ∈ Lᗮ := by rw [hz, hx]; exact Submodule.sub_starProjection_mem_orthogonal h
  have hHg : H g = 0 := LinearMap.mem_ker.1 gm
  have s1 : ((D - ‖V‖) * ‖y‖) ^ 2 ≤ (‖V‖ * ‖g‖) ^ 2 := by
    have e1 : (H + V) a + (H + V) y = V g := by
      rw [← map_add, hy, add_sub_cancel, add_apply, hHg, zero_add]
    have e2 := congrArg (fun w => inner ℂ y w) e1
    simp only [inner_add_right] at e2
    rw [(Submodule.mem_orthogonal' _ _).1 ym _ (inv a am), zero_add] at e2
    have e3 := high y ym
    rw [e2] at e3
    exact hc y g (e3.trans ((le_abs_self _).trans (hb y g)))
  have s2 : ((D - ‖V‖) * ‖x‖) ^ 2 ≤ (‖V‖ * ‖h‖) ^ 2 := by
    have e1 : (H + V) x + (H + V) z = (D : ℂ) • (x + z) + V h := by
      rw [← map_add, hz, add_sub_cancel, add_apply,
        upper_level_apply hH hm]
    have e2 := congrArg (fun w => inner ℂ x w) e1
    simp only [inner_add_right, inner_smul_right] at e2
    rw [← hT x z, (Submodule.mem_orthogonal _ _).1 zm _ (inv x xm),
      (Submodule.mem_orthogonal _ _).1 zm _ xm, add_zero, add_zero] at e2
    have e3 := congrArg Complex.re e2
    have e4 : (inner ℂ x x).re = ‖x‖ ^ 2 := inner_self_eq_norm_sq (𝕜 := ℂ) x
    rw [Complex.add_re, Complex.re_ofReal_mul, e4] at e3
    exact hc x h (by linarith [low x xm, (abs_le.1 (hb x h)).1])
  have nf : ‖f‖ ^ 2 = ‖g‖ ^ 2 + ‖h‖ ^ 2 := by
    have e : f = g + h := by rw [hh]; abel
    rw [e]
    simpa using norm_sq_combination ((Submodule.mem_orthogonal _ _).1 hm g gm) 1 1
  have nd : ‖x - y‖ ^ 2 = ‖x‖ ^ 2 + ‖y‖ ^ 2 := by
    simpa [sub_eq_add_neg] using
      norm_sq_combination ((Submodule.mem_orthogonal _ _).1 ym x xm) 1 (-1)
  have hd : L.starProjection f - (zeroLevel H).starProjection f = x - y := by
    rw [← hg, hx, hy, ha, hh, map_sub]; abel
  rw [hd, div_mul_eq_mul_div, le_div_iff₀ hpos]
  refine (sq_le_sq₀ (by positivity) (by positivity)).1 ?_
  rw [mul_pow, mul_pow, nd, nf]
  linarith

/-- Edge mixing bound: for a two-level `H` with levels `0` and `D`, and Hermitian `V` with
`‖V‖ < D / 2`, the weight of a normalised state in the lower edge changes by at most
`‖V‖ / (D - ‖V‖)` when `V` is switched on. -/
theorem edge_mixing_bound {H V : E →L[ℂ] E} {D : ℝ} (hH : IsTwoLevel H D)
    (hV : IsHermitianOp V) (hv : ‖V‖ < D / 2) {f : E} (hf : ‖f‖ = 1) :
    ‖inner ℂ f ((lowSpace (H + V) (D / 2)).starProjection f)
      - inner ℂ f ((zeroLevel H).starProjection f)‖ ≤ ‖V‖ / (D - ‖V‖) := by
  rw [← inner_sub_right]
  have h1 := norm_inner_le_norm (𝕜 := ℂ) f
    ((lowSpace (H + V) (D / 2)).starProjection f - (zeroLevel H).starProjection f)
  have h2 := projector_shift hH hV hv f
  rw [hf, one_mul] at h1
  rw [hf, mul_one] at h2
  exact h1.trans h2

/-- For a two-level `H` with levels `0` and `D`, and Hermitian `V` with `‖V‖ < D / 2`, the lower
edge of `H + V` has the same number of independent states as the zero level of `H`. -/
theorem edge_state_count {H V : E →L[ℂ] E} {D : ℝ} (hH : IsTwoLevel H D)
    (hV : IsHermitianOp V) (hv : ‖V‖ < D / 2) :
    Module.finrank ℂ (lowSpace (H + V) (D / 2)) = Module.finrank ℂ (zeroLevel H) := by
  have hs : ‖V‖ / (D - ‖V‖) < 1 := by
    rw [div_lt_one (by linarith [norm_nonneg V])]; linarith
  -- projectors at distance below one: projecting K into L loses no state
  have key : ∀ K L : Submodule ℂ E,
      (∀ f, ‖L.starProjection f - K.starProjection f‖ ≤ ‖V‖ / (D - ‖V‖) * ‖f‖) →
      Module.finrank ℂ K ≤ Module.finrank ℂ L := fun K L h => by
    let φ : K →ₗ[ℂ] L := ((L.starProjection : E →ₗ[ℂ] E).comp K.subtype).codRestrict L
      (fun x => Submodule.starProjection_apply_mem _ (x : E))
    refine LinearMap.finrank_le_finrank_of_injective (f := φ) ?_
    rw [injective_iff_map_eq_zero]
    intro x hx
    have h1 : L.starProjection (x : E) = 0 := congrArg Subtype.val hx
    have h2 : K.starProjection (x : E) = x := Submodule.starProjection_eq_self_iff.2 x.2
    have h3 := h x
    rw [h1, h2, zero_sub, norm_neg] at h3
    have h4 : ‖(x : E)‖ = 0 := le_antisymm (by nlinarith) (norm_nonneg _)
    exact Subtype.ext (norm_eq_zero.1 h4)
  refine le_antisymm (key _ _ fun f => ?_) (key _ _ (projector_shift hH hV hv))
  rw [norm_sub_rev]
  exact projector_shift hH hV hv f

/-- For any subspace `K`, the operator `D (1 - P)` with `P` the projector onto `K` is a two-level
Hamiltonian. -/
theorem isTwoLevel_witness (K : Submodule ℂ E) (D : ℝ) :
    IsTwoLevel ((D : ℂ) • (1 - K.starProjection)) D := by
  have ap : ∀ x, ((D : ℂ) • (1 - K.starProjection) : E →L[ℂ] E) x
      = (D : ℂ) • (x - K.starProjection x) := fun x => rfl
  refine ⟨fun x y => ?_, fun μ x hx he => ?_⟩
  · rw [ap, ap, inner_smul_left, inner_smul_right, Complex.conj_ofReal, inner_sub_left,
      inner_sub_right, Submodule.inner_starProjection_left_eq_right]
  · rw [ap] at he
    have hP : K.starProjection (K.starProjection x) = K.starProjection x :=
      Submodule.starProjection_eq_self_iff.2 (Submodule.starProjection_apply_mem _ x)
    have h1 := congrArg K.starProjection he
    rw [map_smul, map_smul, map_sub, hP, sub_self, smul_zero] at h1
    rcases smul_eq_zero.1 h1.symm with h2 | h2
    · left; exact_mod_cast h2
    · right
      rw [h2, sub_zero] at he
      have h3 : ((D : ℂ) - μ) • x = 0 := by rw [sub_smul, he, sub_self]
      have h4 := sub_eq_zero.1 ((smul_eq_zero.1 h3).resolve_right hx)
      exact_mod_cast h4.symm

end CoreEdgeMixing
```

```lean
#print axioms CoreEdgeMixing.edge_mixing_bound
#print axioms CoreEdgeMixing.edge_state_count
```

```
'CoreEdgeMixing.edge_mixing_bound' depends on axioms: [propext, Classical.choice, Quot.sound]
'CoreEdgeMixing.edge_state_count' depends on axioms: [propext, Classical.choice, Quot.sound]
```

## How the lemmas fit together

`lowSpace_invariant_orthogonal` works by induction over the span: L is preserved by T and orthogonal to eigenvectors at or above the cut. `energy_ge` is the eigenbasis expansion; applied to −(H + V), it also gives the upper bound on L. `upper_level_apply` shows that H acts as D on the orthogonal complement of its kernel, and `eigenvalue_near_edge` obtains the contradiction from `norm_sq_combination`, the Pythagoras lemma.

In `projector_shift`, `low` and `high` are the two energy bounds. The steps `s1` and `s2` bound y and x in squared form, with `hc` cancelling a norm after treating zero separately. `nf` and `nd` are the two uses of Pythagoras, and `hd` identifies the projector difference with x − y.

`edge_mixing_bound` adds Cauchy–Schwarz. `edge_state_count` applies the injectivity argument in both directions. `isTwoLevel_witness` shows that D(1 − P) meets the two-level definition for the projector P onto any subspace.
